import Mathlib

/-!
# Self-sputtering: escaping particles, decay of the ion flux and sustaining voltage

In self-sputtering, a metal-ion impact ejects on average ys atoms (first theorem). Each is ionised with probability als, and each ion returns with probability bes. Everything else escapes.

With Π = als·bes·ys < 1 fixed, the metal-ion flux Γ obeys τ·dΓ/dt = S − (1−Π)Γ, where τ is the mean return time. After the argon valve closes, the argon-produced seed flux is assumed to be S = S₀·exp(−t/t_g). Here ts = t/t_g, rs = t_d/t_g with t_d = τ/(1−Π), and sol = Γ/Γ₀ with Γ₀ = S₀/(1−Π).

For a yield a(√(V/V₀)−1) at voltage V above the sputtering threshold V₀, a steady gasless discharge (Π = 1) needs the voltage V_c = V₀(1+1/(cs·als))², where cs = a·bes. In the last theorem, ys instead denotes the un-ionised fraction 1−als = exp(−x), with x the plasma thickness in ionisation lengths.
-/

open Real

namespace SelfSputteringEscapingParticlesDecayOf

/-- Per impact, the atoms that stay neutral and the ions that do not return add up to the yield ys minus the returning ions als·bes·ys. -/
theorem escaping_particles_eq_yield_minus_returning_ions (ys als bes : ℝ) (hys : 0 < ys) (hals : 0 < als) (hbes : 0 < bes) :
    ys * (1 - als) + ys * als * (1 - bes) = ys - als * bes * ys := by
  ring

/-- For positive ts and rs with rs ≠ 1, the normalised flux sol = (exp(−ts) − rs·exp(−ts/rs))/(1 − rs) satisfies the dimensionless rate equation with a decaying seed, rs·d(sol)/d(ts) + sol = exp(−ts). -/
theorem flux_after_valve_closing_solves_rate_equation (ts rs sol : ℝ) (hts : 0 < ts) (hrs : 0 < rs) (hne : 1 - rs ≠ 0)
    (esol : sol = (exp (-ts) - rs * exp ((-ts) / rs)) / (1 - rs)) :
    rs * deriv (fun ts ↦ (exp (-ts) - rs * exp ((-ts) / rs)) / (1 - rs)) ts + sol = exp (-ts) := by
  subst esol
  have hder : HasDerivAt (fun ts ↦ (exp (-ts) - rs * exp ((-ts) / rs)) / (1 - rs)) _ ts :=
    ((hasDerivAt_id' _).fun_neg.exp.fun_sub (((hasDerivAt_id' _).fun_neg.div_const rs).exp.const_mul rs)).div_const (1 - rs)
  rw [hder.deriv]
  field_simp
  ring

/-- At complete ionisation (ys = 0), the derivative of V_c/V₀ = (1 + 1/(cs·(1 − ys)))² with respect to the un-ionised fraction ys, divided by the value (1 + 1/cs)² there, equals 2/(1 + cs) for cs > 0. -/
theorem relative_slope_of_sustaining_voltage_at_full_ionisation (cs : ℝ) (hcs : 0 < cs) (hne : cs * (1 - 0) ≠ 0) :
    deriv (fun ys ↦ (1 + 1 / (cs * (1 - ys))) ^ 2) 0 / (1 + 1 / cs) ^ 2 = 2 / (1 + cs) := by
  have hder : HasDerivAt (fun ys ↦ (1 + 1 / (cs * (1 - ys))) ^ 2) _ 0 :=
    (((hasDerivAt_const _ 1).fun_div (((hasDerivAt_id' _).const_sub 1).const_mul cs) (by positivity)).const_add 1).fun_pow 2
  rw [hder.deriv]
  grind

end SelfSputteringEscapingParticlesDecayOf
